import Mathlib

/-!
# Energy balance of an AFM sensor and the Morse force

In frequency-modulation force microscopy, a tip on an oscillating sensor swings above a surface. The sensor is a single oscillator of stiffness kk, its damping is cancelled by the drive, and the tip-surface force is conservative and depends on the distance alone.

The displacement q is measured from the centre of the swing and grows away from the surface. The turning points are q = −a and q = a, so a is half the full swing. Vm and Vp are the tip-surface potential energies at the closest and the farthest turning point, and bb is the value of q at which the sensor is unbent.

For the Morse potential, z is the tip-surface distance, s the equilibrium distance, kp the decay constant, em the well depth, and tz = exp(−kp(z − s)).
-/

open Real

namespace EnergyBalanceOfAnAfmSensor

/-- If the unbent position of the sensor is bb = (Vp − Vm)/(2·kk·a), the sum of spring energy and tip-surface potential energy is the same at both turning points. -/
theorem total_energy_eq_at_turning_points (kk a Vp Vm bb : ℝ) (hkk : 0 < kk) (ha : 0 < a) (hVp : 0 < Vp) (hVm : 0 < Vm)
    (ebb : bb = (Vp - Vm) / (2 * kk * a)) :
    kk * (a + bb) ^ 2 / 2 + Vm = kk * (a - bb) ^ 2 / 2 + Vp := by
  subst ebb
  field_simp
  ring

/-- With the same bb, the total energy at the farthest turning point minus the spring energy at q equals kk(a² − q²)/2 plus a linear term. This term is the value at q of the straight line that joins the tip-surface potential energies at the two turning points. -/
theorem energy_minus_spring_energy_eq_harmonic_add_chord (kk a q Vp Vm bb : ℝ) (hkk : 0 < kk) (ha : 0 < a) (hq : 0 < q) (hVp : 0 < Vp)
    (hVm : 0 < Vm) (ebb : bb = (Vp - Vm) / (2 * kk * a)) :
    kk * ((a - bb) ^ 2 - (q - bb) ^ 2) / 2 + Vp = kk * (a ^ 2 - q ^ 2) / 2 + ((a + q) * Vp + (a - q) * Vm) / (2 * a) := by
  subst ebb
  field_simp
  ring

/-- The negative derivative of the Morse potential em(tz² − 2tz) with respect to the distance z is the force 2·kp·em(tz² − tz). -/
theorem morse_force_eq_neg_deriv_potential (z s kp em tz : ℝ) (hz : 0 < z) (hs : 0 < s) (hkp : 0 < kp) (hem : 0 < em)
    (etz : tz = exp ((-kp) * (z - s))) :
    -deriv (fun z ↦ em * ((exp ((-kp) * (z - s))) ^ 2 - 2 * exp ((-kp) * (z - s)))) z = 2 * kp * em * (tz ^ 2 - tz) := by
  subst etz
  have hder : HasDerivAt (fun z ↦ em * ((exp ((-kp) * (z - s))) ^ 2 - 2 * exp ((-kp) * (z - s)))) _ z :=
    (((((hasDerivAt_id' _).sub_const s).const_mul (-kp)).exp.fun_pow 2).fun_sub ((((hasDerivAt_id' _).sub_const s).const_mul (-kp)).exp.const_mul 2)).const_mul em
  rw [hder.deriv]
  ring

end EnergyBalanceOfAnAfmSensor
